import Mathlib

/-!
# Equilibrium balances for GaN growth from GaCl₃, NH₃ and H₂

An ideal-gas feed of GaCl₃, NH₃, H₂ and inert N₂ deposits pure GaN by GaCl + NH₃ ⇌ GaN + HCl + H₂ (equilibrium constant k1, saturation ratio k1·p(GaCl)·p(NH₃)/(p(HCl)·p(H₂)), p denoting partial pressure). Ammonia does not decompose. The reduction GaCl₃ + H₂ ⇌ GaCl + 2 HCl stays in equilibrium: its mass-action quotient p(GaCl)·p(HCl)²/(p(GaCl₃)·p(H₂)·qs) equals k2, where qs is the standard pressure.

The total pressure is qt; qf, qa, qh, qc are the feed pressures (feed mole fraction times qt) of GaCl₃, NH₃, H₂ and HCl (added only where stated). Per mole of GaCl₃ fed, al moles are reduced and yy moles of GaN form (the yield). "Excess" means taking p(NH₃) = qa, p(H₂) = qh and a constant amount of gas. Then sv = k1·qa/(2·qh) is the saturation ratio before deposition, without added HCl. Finally, gv = qh − al·qf.
-/

open Real

namespace EquilibriumBalancesForGanGrowthFrom

/-- The amounts of GaCl₃, GaCl, HCl, NH₃, H₂ and N₂ after both reactions add up to 1 + al·qf/qt moles per mole of feed, whatever the positive yield yy. -/
theorem moles_of_gas_per_mole_of_feed (qa qh qf qt al yy : ℝ) (hqa : 0 < qa) (hqh : 0 < qh) (hqf : 0 < qf) (hqt : 0 < qt)
    (hal : 0 < al) (hyy : 0 < yy) :
    ((1 - al) * qf + (al - yy) * qf + (2 * al + yy) * qf + (qa - yy * qf) + (qh - (al - yy) * qf) + (qt - qf - qa - qh)) / qt = 1 + al * qf / qt := by
  field_simp
  ring

/-- Under excess and before deposition, with GaCl₃, GaCl and HCl at the pressures (1 − al)·qf, al·qf and 2·al·qf, the mass-action quotient of the reduction equals 4·qf²/(qh·qs) times al³/(1 − al). -/
theorem reduction_quotient_before_deposition_under_excess (qh qf qs al : ℝ) (hqh : 0 < qh) (hqf : 0 < qf) (hqs : 0 < qs) (hal : 0 < al)
    (hne : (1 - al) * qf * qh * qs ≠ 0) (hne1 : 1 - al ≠ 0) :
    al * qf * (2 * al * qf) ^ 2 / ((1 - al) * qf * qh * qs) = 4 * qf ^ 2 / (qh * qs) * al ^ 3 / (1 - al) := by
  field_simp
  ring

/-- At the yield 2·(sv − 1)·al/(2·sv + 1), the ratio of HCl to GaCl equals 2·sv, the value for equilibrium with solid GaN under excess. -/
theorem hcl_to_gacl_ratio_at_equilibrium_yield (sv al : ℝ) (hsv : 0 < sv) (hal : 0 < al)
    (hne : al - 2 * (sv - 1) * al / (2 * sv + 1) ≠ 0) :
    (2 * al + 2 * (sv - 1) * al / (2 * sv + 1)) / (al - 2 * (sv - 1) * al / (2 * sv + 1)) = 2 * sv := by
  field_simp
  ring

/-- At the yield 2·(sv − 1)·al/(2·sv + 1), the gas holds 3·al/(2·sv + 1) moles of GaCl per mole of GaCl₃ fed. -/
theorem gacl_amount_at_equilibrium_yield (sv al : ℝ) (hsv : 0 < sv) (hal : 0 < al) :
    al - 2 * (sv - 1) * al / (2 * sv + 1) = 3 * al / (2 * sv + 1) := by
  field_simp
  ring

/-- At the yield 2·(sv − 1)·al/(2·sv + 1), the gas holds 6·sv·al/(2·sv + 1) moles of HCl per mole of GaCl₃ fed. -/
theorem hcl_amount_at_equilibrium_yield (sv al : ℝ) (hsv : 0 < sv) (hal : 0 < al) :
    2 * al + 2 * (sv - 1) * al / (2 * sv + 1) = 6 * sv * al / (2 * sv + 1) := by
  field_simp
  ring

/-- Under excess and at the yield 2·(sv − 1)·al/(2·sv + 1), the mass-action quotient of the reduction, multiplied by qh·qs/(4·qf²), equals 27·sv²/(2·sv + 1)³ times al³/(1 − al). -/
theorem scaled_reduction_quotient_at_equilibrium_yield (sv al : ℝ) (hsv : 0 < sv) (hal : 0 < al) (hne : 4 * (1 - al) ≠ 0) (hne1 : 1 - al ≠ 0) :
    (al - 2 * (sv - 1) * al / (2 * sv + 1)) * (2 * al + 2 * (sv - 1) * al / (2 * sv + 1)) ^ 2 / (4 * (1 - al)) = 27 * sv ^ 2 / (2 * sv + 1) ^ 3 * al ^ 3 / (1 - al) := by
  field_simp
  ring

/-- Before deposition and without assuming excess, each partial pressure carries the divisor 1 + al·qf/qt, and that of H₂ is gv/(1 + al·qf/qt). The mass-action quotient of the reduction then equals 4·qf²/(gv·qs) times al³/((1 − al)·(1 + al·qf/qt)). -/
theorem reduction_quotient_before_deposition_with_full_balances (qf qs qt gv al : ℝ) (hqf : 0 < qf) (hqs : 0 < qs) (hqt : 0 < qt) (hgv : 0 < gv)
    (hal : 0 < al)
    (hne : (1 - al) * qf / (1 + al * qf / qt) * (gv / (1 + al * qf / qt)) * qs ≠ 0)
    (hne1 : (1 - al) * (1 + al * qf / qt) ≠ 0) :
    al * qf / (1 + al * qf / qt) * (2 * al * qf / (1 + al * qf / qt)) ^ 2 / ((1 - al) * qf / (1 + al * qf / qt) * (gv / (1 + al * qf / qt)) * qs) = 4 * qf ^ 2 / (gv * qs) * al ^ 3 / ((1 - al) * (1 + al * qf / qt)) := by
  field_simp
  ring

/-- Under excess and with added HCl, let the hydrogen pressure be al·(2·al·qf + qc)²/((1 − al)·k2·qs), as the equilibrium of the reduction requires before deposition. The saturation ratio then equals k1·k2·qs·qa·qf·(1 − al)/(2·al·qf + qc)³. -/
theorem saturation_ratio_with_added_hcl (k1 k2 qa qf qs qc al : ℝ) (hk1 : 0 < k1) (hk2 : 0 < k2) (hqa : 0 < qa) (hqf : 0 < qf)
    (hqs : 0 < qs) (hqc : 0 < qc) (hal : 0 < al)
    (hne : al * (2 * al * qf + qc) ^ 2 / ((1 - al) * k2 * qs) ≠ 0)
    (hne1 : (1 - al) * k2 * qs ≠ 0) :
    k1 * qa / (al * (2 * al * qf + qc) ^ 2 / ((1 - al) * k2 * qs)) * al * qf / (2 * al * qf + qc) = k1 * k2 * qs * qa * qf * (1 - al) / (2 * al * qf + qc) ^ 3 := by
  field_simp

end EquilibriumBalancesForGanGrowthFrom
